import Mathlib

/-!
# Sensitivities in the noise analysis of a quantum point contact charge detector

A quantum point contact senses an electron moving in a double dot. Assume one spin-degenerate channel, zero temperature and averaging windows long compared with h/(eV), where h is Planck's constant and e the positive elementary charge.

Here cur is the mean current I, v the bias V, a = h/(2e²) and b = h/(2e), so the transmission is T = a·cur/v. The symbol kq is κ = (1−2T)/(1−T). The fitted detection time t is the window at which the squared current step equals the variance of the window-averaged current.

For shot noise alone, q = b·T(1−T)/(v·t) is the squared transmission change δT², so x·(∂q/∂x)/(2q) is the logarithmic derivative of |δT| with respect to x. With the separately measured current step s, f = s²·t/(cur·(1−T)) equals eF, where F is the factor by which additional white noise multiplies the shot-noise variance.
-/

open Real

namespace SensitivitiesInTheNoiseAnalysisOf

/-- At fixed bias and detection time, the logarithmic derivative of the inferred |δT| with respect to the current, written I·(∂q/∂I)/(2q) with q = δT², equals κ/2. -/
theorem transmission_change_log_derivative_wrt_current (a b cur v t kq q : ℝ) (ha : 0 < a) (hb : 0 < b) (hcur : 0 < cur) (hv : 0 < v)
    (ht : 0 < t) (hne : 1 - a * cur / v ≠ 0) (hne1 : 2 * q ≠ 0)
    (ekq : kq = (1 - 2 * a * cur / v) / (1 - a * cur / v))
    (eq : q = b * (a * cur / v) * (1 - a * cur / v) / (v * t)) :
    cur * deriv (fun cur ↦ b * (a * cur / v) * (1 - a * cur / v) / (v * t)) cur / (2 * q) = kq / 2 := by
  subst eq ekq
  have hder : HasDerivAt (fun cur ↦ b * (a * cur / v) * (1 - a * cur / v) / (v * t)) _ cur :=
    (((((hasDerivAt_id' _).const_mul a).div_const v).const_mul b).fun_mul ((((hasDerivAt_id' _).const_mul a).div_const v).const_sub 1)).div_const (v * t)
  rw [hder.deriv]
  field_simp
  ring

/-- At fixed current and bias, the logarithmic derivative of the inferred |δT| with respect to the detection time, written t·(∂q/∂t)/(2q) with q = δT², equals −1/2. -/
theorem transmission_change_log_derivative_wrt_detection_time (a b cur v t q : ℝ) (ha : 0 < a) (hb : 0 < b) (hcur : 0 < cur) (hv : 0 < v) (ht : 0 < t)
    (hne : 2 * q ≠ 0) (eq : q = b * (a * cur / v) * (1 - a * cur / v) / (v * t)) :
    t * deriv (fun t ↦ b * (a * cur / v) * (1 - a * cur / v) / (v * t)) t / (2 * q) = (-1) / 2 := by
  subst eq
  have hder : HasDerivAt (fun t ↦ b * (a * cur / v) * (1 - a * cur / v) / (v * t)) _ t :=
    (hasDerivAt_const _ (b * (a * cur / v) * (1 - a * cur / v))).fun_div ((hasDerivAt_id' _).const_mul v) (by positivity)
  rw [hder.deriv]
  grind

/-- At fixed bias, fitted time and current step, the logarithmic derivative of the inferred excess noise factor F with respect to the current, written I·(∂f/∂I)/f with f = eF, equals −κ. -/
theorem excess_noise_factor_log_derivative_wrt_current (a cur v t s f kq : ℝ) (ha : 0 < a) (hcur : 0 < cur) (hv : 0 < v) (ht : 0 < t)
    (hs : 0 < s) (hne : cur * (1 - a * cur / v) ≠ 0) (hne1 : 1 - a * cur / v ≠ 0)
    (hne2 : f ≠ 0) (ef : f = s ^ 2 * t / (cur * (1 - a * cur / v)))
    (ekq : kq = (1 - 2 * a * cur / v) / (1 - a * cur / v)) :
    cur * deriv (fun cur ↦ s ^ 2 * t / (cur * (1 - a * cur / v))) cur / f = -kq := by
  subst ekq ef
  have hder : HasDerivAt (fun cur ↦ s ^ 2 * t / (cur * (1 - a * cur / v))) _ cur :=
    (hasDerivAt_const _ (s ^ 2 * t)).fun_div ((hasDerivAt_id' _).fun_mul ((((hasDerivAt_id' _).const_mul a).div_const v).const_sub 1)) hne
  rw [hder.deriv]
  field_simp
  ring

end SensitivitiesInTheNoiseAnalysisOf
